# The rotational strength between finitely degenerate levels of a centrosymmetric system is zero

An energy level enters here as an arbitrary finite orthonormal basis of an eigenspace of the Hamiltonian, and the rotational strength is a sum over all pairs of states from two such levels. The basis states need not have definite parity, so a degenerate level can be treated without first choosing symmetry-adapted states.

```lean
import Mathlib

open scoped InnerProductSpace

namespace CentrosymmetricRotationalStrength

noncomputable section

variable {V : Type*} [NormedAddCommGroup V] [InnerProductSpace ℂ V]
variable {ι κ : Type*}

/-- The matrix of transition amplitudes `⟨u i, T (v j)⟩` of an operator `T` between two
families of states. -/
def transitionMatrix (T : Module.End ℂ V) (u : ι → V) (v : κ → V) : Matrix ι κ ℂ :=
  Matrix.of fun i j => inner ℂ (u i) (T (v j))

/-- The rotational strength between two levels: the imaginary part of the products of electric
and magnetic transition amplitudes, summed over the three components and over all states. -/
def rotationalStrength [Fintype ι] [Fintype κ] (μ m : Fin 3 → Module.End ℂ V)
    (u : ι → V) (v : κ → V) : ℝ :=
  (∑ k, (transitionMatrix (μ k) u v * transitionMatrix (m k) v u).trace).im

/-- An eigenvalue of an involution is `1` or `-1`. -/
theorem parity_eigenvalue {P : Module.End ℂ V} (hPP : P * P = 1) {u : V} (hu0 : u ≠ 0)
    {a : ℂ} (hu : P u = a • u) : a = 1 ∨ a = -1 := by
  have h : P (P u) = u := LinearMap.congr_fun hPP u
  rw [hu, map_smul, hu, smul_smul] at h
  have h' : (a * a - 1) • u = 0 := by rw [sub_smul, one_smul, h, sub_self]
  rcases smul_eq_zero.1 h' with h1 | h1
  · exact mul_self_eq_one_iff.1 (sub_eq_zero.1 h1)
  · exact absurd h1 hu0

/-- Between two states of definite parity, the product of the transition amplitudes of an odd
operator `D` and an even operator `M` vanishes. -/
theorem odd_even_product_eq_zero {P D M : Module.End ℂ V} (hP : LinearMap.IsSymmetric P)
    (hPP : P * P = 1) (hD : P * D = -(D * P)) (hM : P * M = M * P) {u v : V} {a b : ℂ}
    (hu : P u = a • u) (hv : P v = b • v) :
    inner ℂ u (D v) * inner ℂ v (M u) = 0 := by
  by_cases hu0 : u = 0
  · simp [hu0]
  by_cases hv0 : v = 0
  · simp [hv0]
  have hDv : P (D v) = -D (P v) := LinearMap.congr_fun hD v
  have hMu : P (M u) = M (P u) := LinearMap.congr_fun hM u
  -- Move the parity operator from one side of each amplitude to the other.
  have h1 := hP u (D v)
  have h2 := hP v (M u)
  rw [hDv, hu, hv, map_smul, inner_smul_left, inner_neg_right, inner_smul_right] at h1
  rw [hMu, hv, hu, map_smul, inner_smul_left, inner_smul_right] at h2
  -- Equal parities kill the odd amplitude, opposite parities the even one.
  rcases parity_eigenvalue hPP hu0 hu with rfl | rfl <;>
    rcases parity_eigenvalue hPP hv0 hv with rfl | rfl <;>
    simp only [map_one, map_neg] at h1 h2
  · linear_combination (inner ℂ v (M u) / 2) * h1
  · linear_combination (-inner ℂ u (D v) / 2) * h2
  · linear_combination (inner ℂ u (D v) / 2) * h2
  · linear_combination (-inner ℂ v (M u) / 2) * h1

/-- A state in the span of a finite orthonormal family is the sum of its components. -/
theorem level_expansion [Fintype ι] {u : ι → V} (hu : Orthonormal ℂ u) {x : V}
    (hx : x ∈ Submodule.span ℂ (Set.range u)) : ∑ l, inner ℂ (u l) x • u l = x := by
  obtain ⟨c, rfl⟩ := (Submodule.mem_span_range_iff_exists_fun ℂ).1 hx
  simp only [hu.inner_right_fintype]

/-- If `P` maps a level into itself, its matrix on that level multiplies transition matrices
from the right as the operator product does. -/
theorem transitionMatrix_mul_right [Fintype κ] {P : Module.End ℂ V} (T : Module.End ℂ V)
    (w : ι → V) {v : κ → V} (hv : Orthonormal ℂ v)
    (hPv : ∀ j, P (v j) ∈ Submodule.span ℂ (Set.range v)) :
    transitionMatrix T w v * transitionMatrix P v v = transitionMatrix (T * P) w v := by
  ext i j
  simp only [Matrix.mul_apply, transitionMatrix, Matrix.of_apply, Module.End.mul_apply]
  conv_rhs => rw [← level_expansion hv (hPv j)]
  rw [map_sum, inner_sum]
  exact Finset.sum_congr rfl fun l _ => by rw [map_smul, inner_smul_right, mul_comm]

/-- If a symmetric `P` maps a level into itself, its matrix on that level multiplies transition
matrices from the left as the operator product does. -/
theorem transitionMatrix_mul_left [Fintype ι] {P : Module.End ℂ V}
    (hP : LinearMap.IsSymmetric P) (T : Module.End ℂ V) {u : ι → V} (w : κ → V)
    (hu : Orthonormal ℂ u) (hPu : ∀ i, P (u i) ∈ Submodule.span ℂ (Set.range u)) :
    transitionMatrix P u u * transitionMatrix T u w = transitionMatrix (P * T) u w := by
  ext i j
  simp only [Matrix.mul_apply, transitionMatrix, Matrix.of_apply, Module.End.mul_apply]
  rw [← hP (u i) (T (w j))]
  conv_rhs => rw [← level_expansion hu (hPu i)]
  rw [sum_inner]
  exact Finset.sum_congr rfl fun l _ => by
    rw [inner_smul_left, inner_conj_symm, hP (u i) (u l)]

/-- For two parity-invariant levels with arbitrary orthonormal bases, the product of an odd and
an even transition matrix has zero trace. -/
theorem trace_odd_even_eq_zero [Fintype ι] [Fintype κ] {P D M : Module.End ℂ V}
    (hP : LinearMap.IsSymmetric P) (hPP : P * P = 1) (hD : P * D = -(D * P))
    (hM : P * M = M * P) {u : ι → V} {v : κ → V} (hu : Orthonormal ℂ u)
    (hv : Orthonormal ℂ v) (hPu : ∀ i, P (u i) ∈ Submodule.span ℂ (Set.range u))
    (hPv : ∀ j, P (v j) ∈ Submodule.span ℂ (Set.range v)) :
    (transitionMatrix D u v * transitionMatrix M v u).trace = 0 := by
  classical
  have hA : transitionMatrix P u u * transitionMatrix P u u = 1 := by
    rw [transitionMatrix_mul_left hP P u hu hPu, hPP]
    ext i k
    simp [transitionMatrix, orthonormal_iff_ite.1 hu, Matrix.one_apply]
  have hB : transitionMatrix P v v * transitionMatrix P v v = 1 := by
    rw [transitionMatrix_mul_left hP P v hv hPv, hPP]
    ext i k
    simp [transitionMatrix, orthonormal_iff_ite.1 hv, Matrix.one_apply]
  have h1 : transitionMatrix P u u * transitionMatrix D u v
      = -(transitionMatrix D u v * transitionMatrix P v v) := by
    rw [transitionMatrix_mul_left hP D v hu hPu, transitionMatrix_mul_right D u hv hPv, hD]
    ext i j
    simp [transitionMatrix]
  have h2 : transitionMatrix M v u * transitionMatrix P u u
      = transitionMatrix P v v * transitionMatrix M v u := by
    rw [transitionMatrix_mul_left hP M u hv hPv, transitionMatrix_mul_right M v hu hPu, hM]
  generalize transitionMatrix P u u = A at *
  generalize transitionMatrix P v v = B at *
  generalize transitionMatrix D u v = d at *
  generalize transitionMatrix M v u = m at *
  -- Conjugation by parity reverses the sign of the product.
  have key : A * (d * m) * A = -(d * m) := by
    calc A * (d * m) * A = (A * d) * (m * A) := by simp only [Matrix.mul_assoc]
      _ = -(d * B) * (B * m) := by rw [h1, h2]
      _ = -(d * (B * B) * m) := by simp only [Matrix.neg_mul, Matrix.mul_assoc]
      _ = -(d * m) := by rw [hB, Matrix.mul_one]
  -- The trace does not notice the conjugation.
  have ht : (d * m).trace = -(d * m).trace := by
    calc (d * m).trace = (A * A * (d * m)).trace := by rw [hA, Matrix.one_mul]
      _ = (A * (d * m) * A).trace := by
        rw [Matrix.mul_assoc A A (d * m), Matrix.trace_mul_comm A (A * (d * m))]
      _ = -(d * m).trace := by rw [key, Matrix.trace_neg]
  linear_combination ht / 2

/-- An energy level of a Hamiltonian that commutes with `P` is mapped into itself by `P`. -/
theorem level_parity_invariant {P H : Module.End ℂ V} (hH : P * H = H * P) {E : ℂ}
    {u : ι → V} (hu : Submodule.span ℂ (Set.range u) = Module.End.eigenspace H E) (i : ι) :
    P (u i) ∈ Submodule.span ℂ (Set.range u) := by
  have hi : u i ∈ Submodule.span ℂ (Set.range u) := Submodule.subset_span ⟨i, rfl⟩
  rw [hu, Module.End.mem_eigenspace_iff] at hi
  have hc : P (H (u i)) = H (P (u i)) := LinearMap.congr_fun hH (u i)
  rw [hu, Module.End.mem_eigenspace_iff, ← hc, hi, map_smul]

/-- In a centrosymmetric system the rotational strength between any two energy levels of finite
degeneracy is zero, for every choice of orthonormal bases of the levels. -/
theorem rotationalStrength_eq_zero [Fintype ι] [Fintype κ] {P H : Module.End ℂ V}
    {μ m : Fin 3 → Module.End ℂ V} (hP : LinearMap.IsSymmetric P) (hPP : P * P = 1)
    (hH : P * H = H * P) (hμ : ∀ k, P * μ k = -(μ k * P)) (hm : ∀ k, P * m k = m k * P)
    {E E' : ℂ} {u : ι → V} {v : κ → V} (hu : Orthonormal ℂ u) (hv : Orthonormal ℂ v)
    (huE : Submodule.span ℂ (Set.range u) = Module.End.eigenspace H E)
    (hvE : Submodule.span ℂ (Set.range v) = Module.End.eigenspace H E') :
    rotationalStrength μ m u v = 0 := by
  have h : ∀ k, (transitionMatrix (μ k) u v * transitionMatrix (m k) v u).trace = 0 :=
    fun k => trace_odd_even_eq_zero hP hPP (hμ k) (hm k) hu hv
      (level_parity_invariant hH huE) (level_parity_invariant hH hvE)
  simp [rotationalStrength, h]

/-- The operator on a two-level system with matrix rows `(a, b)` and `(c, d)`. -/
def twoLevel (a b c d : ℂ) : Module.End ℂ (EuclideanSpace ℂ (Fin 2)) where
  toFun x := !₂[a * x 0 + b * x 1, c * x 0 + d * x 1]
  map_add' x y := by ext i; fin_cases i <;> simp <;> ring
  map_smul' r x := by ext i; fin_cases i <;> simp <;> ring

/-- On a two-level system, `diag(1, -1)` is a parity with eigenvectors of both signs, for which
an off-diagonal operator is odd and `diag(2, 1)` is even. -/
theorem parity_relations_witness :
    LinearMap.IsSymmetric (twoLevel 1 0 0 (-1)) ∧
    twoLevel 1 0 0 (-1) * twoLevel 1 0 0 (-1) = 1 ∧
    twoLevel 1 0 0 (-1) * twoLevel 0 (-Complex.I) Complex.I 0
      = -(twoLevel 0 (-Complex.I) Complex.I 0 * twoLevel 1 0 0 (-1)) ∧
    twoLevel 1 0 0 (-1) * twoLevel 2 0 0 1 = twoLevel 2 0 0 1 * twoLevel 1 0 0 (-1) ∧
    twoLevel 1 0 0 (-1) !₂[1, 0] = (1 : ℂ) • !₂[1, 0] ∧
    twoLevel 1 0 0 (-1) !₂[0, 1] = (-1 : ℂ) • !₂[0, 1] := by
  refine ⟨fun x y => ?_, LinearMap.ext fun x => ?_, LinearMap.ext fun x => ?_,
    LinearMap.ext fun x => ?_, ?_, ?_⟩
  · simp [twoLevel, PiLp.inner_apply, Fin.sum_univ_two]
  all_goals
    ext i
    fin_cases i <;> simp [twoLevel]

/-- For the operator with matrix rows `(0, -i)` and `(i, 0)` and the operator `diag(2, 1)`, the
orthogonal, unnormalised vectors `(1, 1)` and `(1, -1)` give the product `2i`. -/
theorem mixed_parity_product :
    inner ℂ (!₂[1, 1] : EuclideanSpace ℂ (Fin 2)) !₂[1, -1] = 0 ∧
    inner ℂ !₂[1, 1] (twoLevel 0 (-Complex.I) Complex.I 0 !₂[1, -1])
      * inner ℂ !₂[1, -1] (twoLevel 2 0 0 1 !₂[1, 1]) = 2 * Complex.I := by
  constructor
  · simp [PiLp.inner_apply, Fin.sum_univ_two]
  · simp [twoLevel, PiLp.inner_apply, Fin.sum_univ_two]
    ring

end

end CentrosymmetricRotationalStrength
```

```lean
#print axioms CentrosymmetricRotationalStrength.odd_even_product_eq_zero
#print axioms CentrosymmetricRotationalStrength.rotationalStrength_eq_zero
#print axioms CentrosymmetricRotationalStrength.mixed_parity_product
```

```
'CentrosymmetricRotationalStrength.odd_even_product_eq_zero' depends on axioms: [propext, Classical.choice, Quot.sound]
'CentrosymmetricRotationalStrength.rotationalStrength_eq_zero' depends on axioms: [propext, Classical.choice, Quot.sound]
'CentrosymmetricRotationalStrength.mixed_parity_product' depends on axioms: [propext, Classical.choice, Quot.sound]
```

## A sum over two complete levels

Let V be a complex inner-product space, with ⟨x, y⟩ conjugate-linear in x, as in Mathlib's `inner ℂ x y`. Let u_i and v_j be orthonormal bases of two energy levels, and let μ_k and m_k be the electric and magnetic dipole operators for the three Cartesian components k. The quantity called `rotationalStrength` is

R = Im Σ_k Σ_i Σ_j ⟨u_i, μ_k v_j⟩ ⟨v_j, m_k u_i⟩.

In the file the amplitudes are collected in matrices: `transitionMatrix T u v` has the entry ⟨u_i, T v_j⟩ in row i and column j. The double sum over i and j is then the trace of a matrix product.

The theorem `rotationalStrength_eq_zero` states that R = 0. Its hypotheses `huE` and `hvE` say that the two bases span the full eigenspaces of H for E and E'. Since the index types are finite, both levels have finite degeneracy. The energies may coincide, in which case the two bases belong to the same level.

For individual states there is a separate statement, `odd_even_product_eq_zero`. If u and v are both eigenvectors of the parity operator P, the single product ⟨u, Dv⟩⟨v, Mu⟩ vanishes for every odd operator D and every even operator M. No Hamiltonian appears in it.

## Inversion and the dipole operators

The operator P represents inversion through the centre of symmetry. Inverting twice restores every state, which is `hPP`: P² = 1. Inversion also preserves inner products, and together with P² = 1 this gives the symmetry `hP`: ⟨Px, y⟩ = ⟨x, Py⟩.

The other relations carry the physics of the system:

- PH = HP says that the Hamiltonian is unchanged by inversion. For electrons in the field of fixed nuclei, with no other field present, this holds if inversion carries every nucleus to the position of an identical one; this is the sense of "centrosymmetric" here.
- Pμ_k = −μ_k P holds because the electric dipole, measured from the centre, is built from positions, which change sign.
- Pm_k = m_k P holds because the magnetic dipole about that centre is built from orbital and spin angular momenta, which do not.

These relations are assumed for abstract operators and not derived from a particular molecule. Neither H nor the dipole operators need be Hermitian for the argument. All operators are linear maps from V to itself, so unbounded operators are covered only on a space that each of them maps into itself, and the eigenspaces are those found within that space. For the exact Coulomb potential of point nuclei this is a real restriction: even the ground state of hydrogen lies in no such space of square-integrable functions, because repeated application of H and μ_k to it leads out of them. The theorem does apply to operators projected on a finite-dimensional space of states that inversion maps into itself, as in a configuration-interaction calculation with such a space.

In the natural circular dichroism of randomly oriented molecules, the electric-dipole–magnetic-dipole contribution of a transition is proportional to its rotational strength. If the states of the initial level are equally populated, all pairs of basis states enter with the same weight, as in R. The result says that in a centrosymmetric system their contributions to R cancel once both levels are summed completely, even if single pairs contribute. It does not concern the purely electric-dipole terms that can produce circular dichroism in a magnetic field.

## Two states of definite parity

Suppose Pu = au and Pv = bv with u and v non-zero. Applying P twice gives u = P²u = a²u, so a² = 1 and a = ±1; likewise b = ±1. This is `parity_eigenvalue`.

Now move P across each amplitude. For the odd operator,

a⟨u, Dv⟩ = ⟨Pu, Dv⟩ = ⟨u, PDv⟩ = −⟨u, DPv⟩ = −b⟨u, Dv⟩,

where a needs no complex conjugation because it is real. For the even operator,

b⟨v, Mu⟩ = ⟨Pv, Mu⟩ = ⟨v, PMu⟩ = ⟨v, MPu⟩ = a⟨v, Mu⟩.

Hence

(a + b)⟨u, Dv⟩ = 0 and (b − a)⟨v, Mu⟩ = 0.

If the parities are equal, the first relation removes the odd amplitude. If they are opposite, the second removes the even one. In both cases the product is zero.

The Lean proof first disposes of zero vectors, for which the product vanishes at once. It then obtains the two relations as `h1` and `h2` from the symmetry of P and splits into the four sign combinations. In each case `linear_combination` multiplies the relevant relation by the other amplitude, with a factor ±1/2.

## Parity as a matrix on each level

If a level contains states of both parities, as the level n = 2 of non-relativistic hydrogen does, its basis states may mix them. P is therefore represented by a matrix on each level. This works because P maps a level into itself: if Hu_i = Eu_i, then

H(Pu_i) = P(Hu_i) = E(Pu_i).

That is `level_parity_invariant`. Since Pv_j lies in the span of the v_l, orthonormality gives the expansion proved in `level_expansion`:

Pv_j = Σ_l ⟨v_l, Pv_j⟩ v_l.

Applying an operator T and taking the inner product with any state w_i yields

Σ_l ⟨w_i, Tv_l⟩⟨v_l, Pv_j⟩ = ⟨w_i, TPv_j⟩.

So the matrix of P multiplies a transition matrix from the right just as the operator P multiplies T. This is `transitionMatrix_mul_right`. On the left, the expansion of Pu_i and the symmetry of P give

Σ_l ⟨u_i, Pu_l⟩⟨u_l, Tw_j⟩ = ⟨Pu_i, Tw_j⟩ = ⟨u_i, PTw_j⟩,

which is `transitionMatrix_mul_left`. No completeness relation for the whole of V is used: the sum over one level suffices because P does not lead out of it.

## The trace changes sign

Let A and B be the matrices of P on the levels spanned by u_i and v_j. Write d for the matrix with entries ⟨u_i, Dv_j⟩ and m, without an index, for the matrix with entries ⟨v_j, Mu_i⟩. The multiplication rules turn the operator relations into

A² = 1, B² = 1, Ad = −dB, mA = Bm.

Therefore

A(dm)A = (Ad)(mA) = −(dB)(Bm) = −dB²m = −dm.

Because A² = 1 and the trace is cyclic,

tr(dm) = tr(AAdm) = tr(AdmA) = −tr(dm),

so tr(dm) = 0.

In `trace_odd_even_eq_zero` the four matrix relations are `hA`, `hB`, `h1` and `h2`. The `generalize` steps then replace the transition matrices by the letters A, B, d and m, after which only matrix algebra remains. The first `calc` block is the conjugation by A, and the second is the chain of traces.

The theorem `rotationalStrength_eq_zero` applies this to D = μ_k and M = m_k for each k. Each component has zero trace as a complex number, so the imaginary part of their sum is zero too.

## A pair of mixed parity with a non-zero product

The file also gives an example on a two-dimensional space, with

P = diag(1, −1), M = diag(2, 1),

and D the matrix with rows (0, −i) and (i, 0). The theorem `parity_relations_witness` checks that P is a symmetric involution with eigenvectors of both signs, that D is odd and that M is even.

The vectors (1, 1) and (1, −1) are orthogonal, but neither is an eigenvector of P. For them `mixed_parity_product` gives the product 2i. Each vector has length √2 and occurs twice in the product, so the normalised states u = (1, 1)/√2 and v = (1, −1)/√2 give

⟨u, Dv⟩⟨v, Mu⟩ = i · 1/2 = i/2.

A single pair of orthogonal states can thus contribute when their parity is not definite. If H is taken to be zero, both states belong to one level, and the sum over that level shows the cancellation: exchanging u and v gives −i/2, while the two diagonal terms vanish because ⟨u, Du⟩ = ⟨v, Dv⟩ = 0.
